import Mathlib

/-!
# Dirac Wronskian identity and the radiative shift of a muffin-tin s-wave phase

An electron moves in a central potential V (Hartree units; cc is the speed of light; energies E exclude rest energy). For two s½ Dirac solutions at radius r, p1, p2 are the large and q1, q2 the small radial components times r; dP1, dP2, dQ1, dQ2 are their r-derivatives; w1=E₁−V₁, w2=E₂−V₂.

Beyond a muffin-tin radius R, the potential is a constant Vₘ<E. In the nonrelativistic approximation (E−Vₘ≪cc²), the large component there is P∝sin(kr+ηₘ), with k=√(2(E−Vₘ)). With pp=P(R), dp=dP/dr at R and logarithmic derivative L=dp/pp, the phase is ηₘ=arctan(k/L)−kR modulo π.

Taken as given: a radiative potential near the nucleus that shifts the quantum defect by δμ changes L by −2δμ/pp², to first order at fixed energy, with P scaled to the energy-normalised Coulomb functions outside the core.
-/

open Real

namespace DiracWronskianIdentityAndTheRadiative

/-- If two solutions satisfy the radial s½ Dirac equations at a radius r > 0, with cc > 0, then cc times the r-derivative of p1·q2 − q1·p2, written out by the product rule, equals (w1 − w2)(p1·p2 + q1·q2). -/
theorem dirac_wronskian_derivative_identity (r cc p1 q1 p2 q2 w1 w2 dP1 dP2 dQ1 dQ2 : ℝ) (hr : 0 < r) (hcc : 0 < cc)
    (edP1 : dP1 = p1 / r + (2 * cc + w1 / cc) * q1)
    (edP2 : dP2 = p2 / r + (2 * cc + w2 / cc) * q2) (edQ1 : dQ1 = (-q1) / r - w1 / cc * p1)
    (edQ2 : dQ2 = (-q2) / r - w2 / cc * p2) :
    cc * (dP1 * q2 + p1 * dQ2 - dQ1 * p2 - q1 * dP2) = (w1 - w2) * (p1 * p2 + q1 * q2) := by
  subst edQ2 edQ1 edP2 edP1
  field_simp
  ring

/-- For positive k, pp and dp, the derivative of arctan(k/L) with respect to L at L = dp/pp, multiplied by −2/pp², equals 2k/(k²·pp² + dp²). This product is the chain-rule expression for δηₘ/δμ at fixed energy, with the wave beyond R treated nonrelativistically. -/
theorem muffin_tin_phase_shift_per_quantum_defect_shift (k pp dp : ℝ) (hk : 0 < k) (hpp : 0 < pp) (hdp : 0 < dp) :
    deriv (fun L ↦ arctan (k / L)) (dp / pp) * ((-2) / pp ^ 2) = 2 * k / (k ^ 2 * pp ^ 2 + dp ^ 2) := by
  have hder : HasDerivAt (fun L ↦ arctan (k / L)) _ (dp / pp) :=
    ((hasDerivAt_const _ k).fun_div (hasDerivAt_id' _) (by positivity)).arctan
  rw [hder.deriv]
  field_simp
  ring

end DiracWronskianIdentityAndTheRadiative
